import Mathlib

/-!
# Discriminant and quadratic approximant of a two-level perturbation problem

A two-level system has Hamiltonian diag(0, D) + lam·[[a, v], [v, b]], with real constants and positive D, v and lam. Tr and Gd are its trace and determinant, and disc is the discriminant of its characteristic equation. With Ws = √((b−a)²+4v²), the discriminant vanishes at the complex parameter values Rs·exp(±iθ), the branch points, where Rs = D/Ws, xs = cos θ = −(b−a)/Ws and ss = sin θ = 2v/Ws.

The lower level has the series E = a·lam + e2·lam² + e3·lam³ + e4·lam⁴ + …; the formulas for e2, e3 and e4 are taken as premises. The quadratic approximant requires E² − (p₀+p₁·lam)E + (s₀+s₁·lam+s₂·lam²) to vanish through fourth order. Orders three and four give two linear equations for p₀ and p₁; order two gives s₂. The symbol sg denotes a positive scale factor.
-/

open Real

namespace DiscriminantAndQuadraticApproximantOfA

/-- The squared trace minus four times the determinant equals the squared difference of the diagonal elements of the Hamiltonian plus four times its squared off-diagonal element. -/
theorem discriminant_eq_sum_of_squares (D v lam a b Gd Tr disc : ℝ) (hD : 0 < D) (hv : 0 < v) (hlam : 0 < lam)
    (eGd : Gd = a * D * lam + (a * b - v ^ 2) * lam ^ 2) (eTr : Tr = D + (a + b) * lam)
    (edisc : disc = (D + (b - a) * lam) ^ 2 + 4 * v ^ 2 * lam ^ 2) :
    Tr ^ 2 - 4 * Gd = disc := by
  subst edisc eTr eGd
  ring

/-- The discriminant equals Ws²·[(lam − Rs·xs)² + (Rs·ss)²], where Rs·xs and ±Rs·ss are the real and imaginary parts of the branch points. -/
theorem discriminant_completed_square (D v lam a b Ws Rs disc ss xs : ℝ) (hD : 0 < D) (hv : 0 < v) (hlam : 0 < lam)
    (hne : Ws ≠ 0) (eWs : Ws = √((b - a) ^ 2 + 4 * v ^ 2)) (eRs : Rs = D / Ws)
    (edisc : disc = (D + (b - a) * lam) ^ 2 + 4 * v ^ 2 * lam ^ 2) (ess : ss = 2 * v / Ws)
    (exs : xs = (-(b - a)) / Ws) :
    disc = Ws ^ 2 * ((lam - Rs * xs) ^ 2 + (Rs * ss) ^ 2) := by
  subst exs ess edisc eRs eWs
  field_simp
  rw [Real.sq_sqrt (by positivity)]
  ring

/-- In terms of the scaled perturbation parameter t = lam/Rs, the discriminant equals D²·(1 − 2·xs·t + t²). -/
theorem discriminant_in_scaled_parameter (D v lam a b Ws Rs disc xs : ℝ) (hD : 0 < D) (hv : 0 < v) (hlam : 0 < lam) (hne : Ws ≠ 0)
    (hne1 : Rs ≠ 0) (eWs : Ws = √((b - a) ^ 2 + 4 * v ^ 2)) (eRs : Rs = D / Ws)
    (edisc : disc = (D + (b - a) * lam) ^ 2 + 4 * v ^ 2 * lam ^ 2)
    (exs : xs = (-(b - a)) / Ws) :
    disc = D ^ 2 * (1 - 2 * xs * lam / Rs + (lam / Rs) ^ 2) := by
  subst exs edisc eRs eWs
  field_simp
  rw [Real.sq_sqrt (by positivity)]
  ring

/-- The determinant e3² − e2·e4 of the two linear equations for p₀ and p₁ equals v⁶/D⁴. -/
theorem approximant_system_determinant (D v a b e2 e3 e4 : ℝ) (hD : 0 < D) (hv : 0 < v) (ee2 : e2 = (-v ^ 2) / D)
    (ee3 : e3 = v ^ 2 * (b - a) / D ^ 2) (ee4 : e4 = v ^ 2 * (v ^ 2 - (b - a) ^ 2) / D ^ 3) :
    e3 ^ 2 - e2 * e4 = v ^ 6 / D ^ 4 := by
  subst ee4 ee3 ee2
  ring

/-- The expression −e2³/(e3² − e2·e4), which Cramer's rule gives for p₀, equals the unperturbed level separation D, the constant term of the trace. -/
theorem approximant_p0_eq_unperturbed_gap (D v a b e2 e3 e4 : ℝ) (hD : 0 < D) (hv : 0 < v) (hne : e3 ^ 2 - e2 * e4 ≠ 0)
    (ee2 : e2 = (-v ^ 2) / D) (ee3 : e3 = v ^ 2 * (b - a) / D ^ 2)
    (ee4 : e4 = v ^ 2 * (v ^ 2 - (b - a) ^ 2) / D ^ 3) :
    (-e2 ^ 3) / (e3 ^ 2 - e2 * e4) = D := by
  subst ee4 ee3 ee2
  field_simp
  ring

/-- The expression 2a + e2²·e3/(e3² − e2·e4), which Cramer's rule gives for p₁, equals a + b, the coefficient of lam in the trace. -/
theorem approximant_p1_eq_trace_linear_coefficient (D v a b e2 e3 e4 : ℝ) (hD : 0 < D) (hv : 0 < v) (hne : e3 ^ 2 - e2 * e4 ≠ 0)
    (ee2 : e2 = (-v ^ 2) / D) (ee3 : e3 = v ^ 2 * (b - a) / D ^ 2)
    (ee4 : e4 = v ^ 2 * (v ^ 2 - (b - a) ^ 2) / D ^ 3) :
    2 * a + e2 ^ 2 * e3 / (e3 ^ 2 - e2 * e4) = a + b := by
  subst ee4 ee3 ee2
  field_simp
  ring

/-- With p₀ = D and p₁ = a + b, the expression p₀·e2 + p₁·a − a² for s₂ equals ab − v², the coefficient of lam² in the determinant of the Hamiltonian. -/
theorem approximant_s2_eq_determinant_quadratic_coefficient (D v a b e2 : ℝ) (hD : 0 < D) (hv : 0 < v) (ee2 : e2 = (-v ^ 2) / D) :
    D * e2 + (a + b) * a - a ^ 2 = a * b - v ^ 2 := by
  subst ee2
  field_simp
  ring

/-- The third-order coefficient e3 = v²(b − a)/D² is unchanged when D and b − a are multiplied by sg and the coupling v by √sg. -/
theorem third_order_coefficient_invariant_under_scaling (D v sg a b e3 : ℝ) (hD : 0 < D) (hv : 0 < v) (hsg : 0 < sg)
    (ee3 : e3 = v ^ 2 * (b - a) / D ^ 2) :
    (√sg * v) ^ 2 * sg * (b - a) / (sg * D) ^ 2 = e3 := by
  subst ee3
  grind

end DiscriminantAndQuadraticApproximantOfA
